import Mathlib

/-!
# Spin polarisation and conductance in tunnelling between two ferromagnets

Electrons tunnel between two ferromagnetic electrodes through a thick rectangular barrier. The bands are free-electron-like and exchange-split, with the same mass in all layers. The in-plane wavevector is conserved, temperature is zero and the bias vanishingly small.

In the polarisation theorems, u and d are the majority-spin and minority-spin wavevectors of one electrode, normal to the layers at the Fermi energy. In the conductance theorem, u and u2 are the normal wavevectors of one spin state in the left and one in the right electrode. The wave amplitude in the barrier has decay constant g, and x = g². The barrier thickness is t, hb is ħ, mass is the electron mass and el the magnitude of its charge. The interface factor of a wavevector k is g·k/(g² + k²).
-/

open Real

namespace SpinPolarisationAndConductanceInTunnelling

/-- The difference of the majority-spin and minority-spin interface factors, divided by their sum, equals Slonczewski's effective polarisation (u − d)/(u + d) · (g² − u·d)/(g² + u·d). -/
theorem polarisation_from_interface_factors (u d g : ℝ) (hu : 0 < u) (hd : 0 < d) (hg : 0 < g) :
    (g * u / (g ^ 2 + u ^ 2) - g * d / (g ^ 2 + d ^ 2)) / (g * u / (g ^ 2 + u ^ 2) + g * d / (g ^ 2 + d ^ 2)) = (u - d) / (u + d) * (g ^ 2 - u * d) / (g ^ 2 + u * d) := by
  field_simp
  ring

/-- For one pair of spin states at fixed in-plane wavevector, the golden-rule conductance, written with the spectral weights at the interfaces, equals the Landauer conductance with the thick-barrier transmission, 16·exp(−2·g·t) times the two interface factors. The squared overlap of the spin states, a common factor, is left out on both sides. -/
theorem golden_rule_conductance_eq_landauer_conductance (u g u2 t hb mass el : ℝ) (hu : 0 < u) (hg : 0 < g) (hu2 : 0 < u2) (ht : 0 < t)
    (hhb : 0 < hb) (hmass : 0 < mass) (hel : 0 < el) :
    2 * π * el ^ 2 / hb * (hb ^ 2 * g / mass) ^ 2 * exp ((-2) * g * t) * (2 * mass / (π * hb ^ 2)) ^ 2 * u / (g ^ 2 + u ^ 2) * u2 / (g ^ 2 + u2 ^ 2) = el ^ 2 / (2 * π * hb) * 16 * exp ((-2) * g * t) * g * u / (g ^ 2 + u ^ 2) * g * u2 / (g ^ 2 + u2 ^ 2) := by
  field_simp
  ring

/-- At fixed wavevectors, the barrier-dependent factor of the polarisation, (x − u·d)/(x + u·d), has the derivative 2·u·d/(x + u·d)² with respect to the squared decay constant x. -/
theorem deriv_barrier_factor_wrt_sq_decay_constant (u d x : ℝ) (hu : 0 < u) (hd : 0 < d) (hx : 0 < x) :
    deriv (fun x ↦ (x - u * d) / (x + u * d)) x = 2 * u * d / (x + u * d) ^ 2 := by
  have hder : HasDerivAt (fun x ↦ (x - u * d) / (x + u * d)) _ x :=
    ((hasDerivAt_id' _).sub_const (u * d)).fun_div ((hasDerivAt_id' _).add_const (u * d)) (by positivity)
  rw [hder.deriv]
  ring

end SpinPolarisationAndConductanceInTunnelling
